# The multiple-crossing transmission coefficient $2P/(1+P)$

Let a system reach a two-state crossing on the lower adiabatic surface, and after each passage let it leave for good if it is on the lower surface and turn back to the crossing if it is on the upper one. If each passage is adiabatic with probability $0 \le P \le 1$, the incoherent sum over transmitted paths $P + \sum_{n\ge 0}(1-P)^2P^{2n+1}$ converges to $\kappa = 2P/(1+P)$, and $P \le \kappa \le \min(1, 2P)$.

```lean
import Mathlib

open Filter Topology

namespace LandauZenerRecrossing

noncomputable section

/-- Populations of a two-state crossing: transmitted to the product side of the lower
adiabatic surface, reflected to its reactant side, and still on the upper surface. -/
structure Populations where
  transmitted : ℝ
  reflected : ℝ
  upper : ℝ

/-- First passage from the reactant side: a fraction `P` stays on the lower adiabatic
surface and is transmitted, a fraction `1 - P` hops to the upper surface. -/
def firstPassage (P : ℝ) : Populations := ⟨P, 0, 1 - P⟩

/-- Passage towards the reactants on the upper surface: a fraction `1 - P` hops down and is
reflected, a fraction `P` stays up. -/
def backward (P : ℝ) (s : Populations) : Populations :=
  ⟨s.transmitted, s.reflected + (1 - P) * s.upper, P * s.upper⟩

/-- Passage towards the products on the upper surface: a fraction `1 - P` hops down and is
transmitted, a fraction `P` stays up. -/
def forward (P : ℝ) (s : Populations) : Populations :=
  ⟨s.transmitted + (1 - P) * s.upper, s.reflected, P * s.upper⟩

/-- Populations after the first passage and `N` further round trips (backward, then
forward) through the crossing. -/
def after (P : ℝ) : ℕ → Populations
  | 0 => firstPassage P
  | N + 1 => forward P (backward P (after P N))

/-- Weight of the transmitted path with two hops and `2n + 1` adiabatic passages on the
upper surface. -/
def transmittedPath (P : ℝ) (n : ℕ) : ℝ := (1 - P) ^ 2 * P ^ (2 * n + 1)

/-- Weight of the reflected path with two hops and `2n` adiabatic passages on the upper
surface. -/
def reflectedPath (P : ℝ) (n : ℕ) : ℝ := (1 - P) ^ 2 * P ^ (2 * n)

/-- The electronic transmission coefficient `2P / (1 + P)`. -/
def kappa (P : ℝ) : ℝ := 2 * P / (1 + P)

/-- Landau-Zener probability `1 - exp(-2πΓ)` of staying on the adiabatic surface in one
passage, for the dimensionless adiabaticity parameter `Γ`. -/
def lzProb (Γ : ℝ) : ℝ := 1 - Real.exp (-(2 * Real.pi * Γ))

/-- After `N` round trips the transmitted and reflected populations are the partial sums
of the path weights, and `(1 - P) P^(2N)` remains on the upper surface. -/
theorem after_eq (P : ℝ) (N : ℕ) :
    (after P N).transmitted = P + ∑ n ∈ Finset.range N, transmittedPath P n ∧
    (after P N).reflected = ∑ n ∈ Finset.range N, reflectedPath P n ∧
    (after P N).upper = (1 - P) * P ^ (2 * N) := by
  induction N with
  | zero => simp [after, firstPassage]
  | succ N ih =>
    obtain ⟨h1, h2, h3⟩ := ih
    simp only [after, forward, backward, Finset.sum_range_succ, h1, h2, h3,
      transmittedPath, reflectedPath]
    refine ⟨?_, ?_, ?_⟩ <;> ring

/-- The three populations add up to one after any number of round trips. -/
theorem population_conserved (P : ℝ) (N : ℕ) :
    (after P N).transmitted + (after P N).reflected + (after P N).upper = 1 := by
  induction N with
  | zero =>
    simp only [after, firstPassage]
    ring
  | succ N ih =>
    simp only [after, forward, backward]
    linear_combination ih

/-- For `0 ≤ P`, after `N` round trips the transmitted population differs from `2P / (1 + P)` by
exactly `(1 - P) P^(2N+1) / (1 + P)`. -/
theorem transmitted_after {P : ℝ} (h0 : 0 ≤ P) (N : ℕ) :
    (after P N).transmitted = kappa P - (1 - P) * P ^ (2 * N + 1) / (1 + P) := by
  have hi : (1 + P) * (1 + P)⁻¹ = 1 := mul_inv_cancel₀ (by linarith : 0 < 1 + P).ne'
  induction N with
  | zero =>
    simp only [after, firstPassage, kappa]
    linear_combination (-P) * hi
  | succ N ih =>
    have h3 := (after_eq P N).2.2
    simp only [after, forward, backward, ih, h3]
    linear_combination (-(1 - P) ^ 2 * P ^ (2 * N + 1)) * hi

/-- For `0 ≤ P ≤ 1` the weights of the reflected paths sum to `(1 - P) / (1 + P)`. -/
theorem hasSum_reflected {P : ℝ} (h0 : 0 ≤ P) (h1 : P ≤ 1) :
    HasSum (reflectedPath P) ((1 - P) / (1 + P)) := by
  rcases h1.eq_or_lt with rfl | hlt
  · -- fully adiabatic passage: no path ever hops
    have e : reflectedPath 1 = fun _ => 0 := by
      funext n
      simp [reflectedPath]
    rw [e, sub_self, zero_div]
    exact hasSum_zero
  · -- geometric series with ratio `P ^ 2`, one factor per round trip
    have hsq : P ^ 2 < 1 := by nlinarith
    have hg := (hasSum_geometric_of_lt_one (sq_nonneg P) hsq).mul_left ((1 - P) ^ 2)
    have h2 : 1 + P ≠ 0 := (by linarith : 0 < 1 + P).ne'
    have h3 : 1 - P ^ 2 ≠ 0 := (by linarith : 0 < 1 - P ^ 2).ne'
    have e1 : reflectedPath P = fun n => (1 - P) ^ 2 * (P ^ 2) ^ n := by
      funext n
      simp only [reflectedPath, pow_mul]
    have e2 : (1 - P) / (1 + P) = (1 - P) ^ 2 * (1 - P ^ 2)⁻¹ := by
      rw [← div_eq_mul_inv, div_eq_div_iff h2 h3]
      ring
    rw [e1, e2]
    exact hg

/-- For `0 ≤ P ≤ 1` the weights of the transmitted multiple-crossing paths sum to
`2P / (1 + P) - P`. -/
theorem hasSum_transmitted {P : ℝ} (h0 : 0 ≤ P) (h1 : P ≤ 1) :
    HasSum (transmittedPath P) (kappa P - P) := by
  have hi : (1 + P) * (1 + P)⁻¹ = 1 := mul_inv_cancel₀ (by linarith : 0 < 1 + P).ne'
  -- each transmitted path has one adiabatic passage more than a reflected path
  have e1 : transmittedPath P = fun n => P * reflectedPath P n := by
    funext n
    simp only [transmittedPath, reflectedPath]
    ring
  have e2 : kappa P - P = P * ((1 - P) / (1 + P)) := by
    unfold kappa
    linear_combination P * hi
  rw [e1, e2]
  exact (hasSum_reflected h0 h1).mul_left P

/-- For `0 ≤ P ≤ 1`, as the number of round trips grows, the transmitted population tends
to `κ`, the reflected one to `1 - κ` and the upper-surface population to zero. -/
theorem tendsto_populations {P : ℝ} (h0 : 0 ≤ P) (h1 : P ≤ 1) :
    Tendsto (fun N => (after P N).transmitted) atTop (𝓝 (kappa P)) ∧
    Tendsto (fun N => (after P N).reflected) atTop (𝓝 (1 - kappa P)) ∧
    Tendsto (fun N => (after P N).upper) atTop (𝓝 0) := by
  have hi : (1 + P) * (1 + P)⁻¹ = 1 := mul_inv_cancel₀ (by linarith : 0 < 1 + P).ne'
  have ht : Tendsto (fun N => (after P N).transmitted) atTop (𝓝 (kappa P)) := by
    have h := (hasSum_transmitted h0 h1).tendsto_sum_nat.const_add P
    have e : P + (kappa P - P) = kappa P := by ring
    rw [e] at h
    exact h.congr fun N => (after_eq P N).1.symm
  have hr : Tendsto (fun N => (after P N).reflected) atTop (𝓝 (1 - kappa P)) := by
    have h := (hasSum_reflected h0 h1).tendsto_sum_nat
    have e : (1 - P) / (1 + P) = 1 - kappa P := by
      unfold kappa
      linear_combination hi
    rw [e] at h
    exact h.congr fun N => (after_eq P N).2.1.symm
  refine ⟨ht, hr, ?_⟩
  -- the upper population follows from conservation
  have hc : Tendsto (fun _ : ℕ => (1 : ℝ)) atTop (𝓝 1) := tendsto_const_nhds
  have hu := (hc.sub ht).sub hr
  have e : 1 - kappa P - (1 - kappa P) = 0 := by ring
  rw [e] at hu
  refine hu.congr fun N => ?_
  have h := population_conserved P N

  linarith

/-- For `0 ≤ P ≤ 1` the transmission coefficient lies between `P` and `min 1 (2P)`. -/
theorem kappa_bounds {P : ℝ} (h0 : 0 ≤ P) (h1 : P ≤ 1) :
    P ≤ kappa P ∧ kappa P ≤ min 1 (2 * P) := by
  have hp : 0 < 1 + P := by linarith
  unfold kappa
  refine ⟨?_, le_min ?_ ?_⟩
  · rw [le_div_iff₀ hp]
    nlinarith [mul_nonneg h0 (sub_nonneg.2 h1)]
  · rw [div_le_iff₀ hp]
    linarith
  · rw [div_le_iff₀ hp]
    nlinarith [mul_self_nonneg P]

/-- For `0 < P < 1` the transmission coefficient lies strictly between `P` and
`min 1 (2P)`. -/
theorem kappa_bounds_strict {P : ℝ} (h0 : 0 < P) (h1 : P < 1) :
    P < kappa P ∧ kappa P < min 1 (2 * P) := by
  have hp : 0 < 1 + P := by linarith
  unfold kappa
  refine ⟨?_, lt_min ?_ ?_⟩
  · rw [lt_div_iff₀ hp]
    nlinarith [mul_pos h0 (sub_pos.2 h1)]
  · rw [div_lt_iff₀ hp]
    linarith
  · rw [div_lt_iff₀ hp]
    nlinarith [mul_pos h0 h0]

/-- For a single-passage adiabatic probability `0 ≤ P ≤ 1` the multiple-crossing series
`P + ∑ (1 - P)² P^(2n+1)` converges to `κ = 2P / (1 + P)`, and `P ≤ κ ≤ min 1 (2P)`. -/
theorem multiple_crossing_transmission {P : ℝ} (h0 : 0 ≤ P) (h1 : P ≤ 1) :
    Summable (transmittedPath P) ∧
    P + ∑' n, transmittedPath P n = kappa P ∧
    P ≤ kappa P ∧ kappa P ≤ min 1 (2 * P) := by
  have h := hasSum_transmitted h0 h1
  refine ⟨h.summable, ?_, kappa_bounds h0 h1⟩
  rw [h.tsum_eq]
  ring

/-- For `Γ ≥ 0` the Landau-Zener probability lies in `[0, 1)` and the transmission
coefficient built from it is at most `4πΓ`. -/
theorem lz_kappa_le {Γ : ℝ} (hΓ : 0 ≤ Γ) :
    0 ≤ lzProb Γ ∧ lzProb Γ < 1 ∧ kappa (lzProb Γ) ≤ 4 * Real.pi * Γ := by
  have hx : 0 ≤ 2 * Real.pi * Γ := by positivity
  have he : Real.exp (-(2 * Real.pi * Γ)) ≤ 1 := Real.exp_le_one_iff.2 (by linarith)
  have hpos := Real.exp_pos (-(2 * Real.pi * Γ))
  have hlin := Real.add_one_le_exp (-(2 * Real.pi * Γ))
  have h0 : 0 ≤ lzProb Γ := by
    unfold lzProb
    linarith
  have h1 : lzProb Γ < 1 := by
    unfold lzProb
    linarith
  -- `1 - exp(-x) ≤ x` together with `κ ≤ 2P`
  have h2 : lzProb Γ ≤ 2 * Real.pi * Γ := by
    unfold lzProb
    linarith
  have h3 : kappa (lzProb Γ) ≤ 2 * lzProb Γ :=
    (kappa_bounds h0 h1.le).2.trans (min_le_right _ _)
  exact ⟨h0, h1, by linarith⟩

/-- The Landau-Zener transmission coefficient has slope `4π` in `Γ` at `Γ = 0`. -/
theorem lz_kappa_nonadiabatic_slope :
    HasDerivAt (fun Γ => kappa (lzProb Γ)) (4 * Real.pi) 0 := by
  have h1 : HasDerivAt (fun Γ : ℝ => -(2 * Real.pi * Γ)) (-(2 * Real.pi)) 0 :=
    ((hasDerivAt_id' (0 : ℝ)).const_mul (2 * Real.pi)).fun_neg.congr_deriv (by ring)
  have h2 : HasDerivAt lzProb (2 * Real.pi) 0 :=
    (h1.exp.const_sub 1).congr_deriv (by simp)
  have hz : lzProb 0 = 0 := by simp [lzProb]
  -- quotient rule for `2P / (1 + P)` at `P = 0`
  have h3 := (h2.const_mul 2).fun_div (h2.const_add 1) (by simp [hz])
  refine h3.congr_deriv ?_
  simp only [hz]
  ring

/-- The Landau-Zener transmission coefficient tends to one as `Γ` tends to infinity. -/
theorem lz_kappa_adiabatic_limit :
    Tendsto (fun Γ => kappa (lzProb Γ)) atTop (𝓝 1) := by
  have h1 : Tendsto (fun Γ : ℝ => 2 * Real.pi * Γ) atTop atTop :=
    Tendsto.const_mul_atTop (by positivity) tendsto_id
  have h2 : Tendsto (fun Γ : ℝ => Real.exp (-(2 * Real.pi * Γ))) atTop (𝓝 0) :=
    Real.tendsto_exp_neg_atTop_nhds_zero.comp h1
  have hc : Tendsto (fun _ : ℝ => (1 : ℝ)) atTop (𝓝 1) := tendsto_const_nhds
  have h3 : Tendsto lzProb atTop (𝓝 1) := by
    have h := hc.sub h2
    rw [sub_zero] at h
    exact h
  have h4 := (h3.const_mul 2).div (h3.const_add 1) (by norm_num)
  have e : (2 : ℝ) * 1 / (1 + 1) = 1 := by norm_num
  rw [e] at h4
  exact h4

end

end LandauZenerRecrossing
```

```lean
#print axioms LandauZenerRecrossing.tendsto_populations
#print axioms LandauZenerRecrossing.multiple_crossing_transmission
#print axioms LandauZenerRecrossing.lz_kappa_nonadiabatic_slope
#print axioms LandauZenerRecrossing.lz_kappa_adiabatic_limit
```

```
'LandauZenerRecrossing.tendsto_populations' depends on axioms: [propext, Classical.choice, Quot.sound]
'LandauZenerRecrossing.multiple_crossing_transmission' depends on axioms: [propext, Classical.choice, Quot.sound]
'LandauZenerRecrossing.lz_kappa_nonadiabatic_slope' depends on axioms: [propext, Classical.choice, Quot.sound]
'LandauZenerRecrossing.lz_kappa_adiabatic_limit' depends on axioms: [propext, Classical.choice, Quot.sound]
```

## The model

A system arrives from the reactant side on the lower adiabatic surface. In `firstPassage` a fraction $P$ stays there and is transmitted, and $1-P$ hops to the upper surface, where it turns round and crosses again. At each later passage a fraction $1-P$ of the upper population drops down, on the reactant side in `backward` and on the product side in `forward`. The transmitted, reflected and upper populations $T_N, R_N, U_N$ after $N$ round trips are the fields of `after P N`.

The model is assumed: probabilities add without phases, every passage has the same $P$, and population on the lower surface never returns. In this one-dimensional, single-velocity picture $\kappa$ is the electronic factor multiplying a transition-state rate, as for electron transfer in the normal region.

An easy mistake is to read $P$ as the hopping probability. Here $P$ is the probability of staying adiabatic; in terms of the hopping probability $q = 1-P$ the coefficient is $2(1-q)/(2-q)$.

## What is stated

`multiple_crossing_transmission` assumes `0 ≤ P` and `P ≤ 1`. It says that the weights `transmittedPath P n` $=(1-P)^2P^{2n+1}$ are summable, that $P$ plus their sum is `kappa P`, and that both bounds hold. The `Summable` clause matters because Lean gives `∑'` of a non-summable sequence the value zero. `tendsto_populations` ties the series to the dynamics, $(T_N,R_N,U_N)\to(\kappa,1-\kappa,0)$, and `kappa_bounds_strict` makes the bounds strict for $0<P<1$.

The last three theorems set $P = 1-e^{-2\pi\Gamma}$. This Landau-Zener expression enters as the definition `lzProb` and is not derived from two-state dynamics; physically $\Gamma = V^2/(\hbar v\,|\Delta F|)$, with $V$ the diabatic coupling, $v$ the speed at the crossing and $\Delta F$ the difference of the diabatic slopes.

## Why it holds

One round trip gives
$$R_{N+1}=R_N+(1-P)U_N,\qquad T_{N+1}=T_N+(1-P)P\,U_N,\qquad U_{N+1}=P^2U_N,$$
starting from $(T_0,R_0,U_0)=(P,0,1-P)$. Hence $U_N=(1-P)P^{2N}$, and
$$R_N=\sum_{n<N}(1-P)^2P^{2n},\qquad T_N=P+\sum_{n<N}(1-P)^2P^{2n+1}.$$
This is `after_eq`, an induction on $N$ whose step is `Finset.sum_range_succ` and `ring`. Since $(1-P)+(1-P)P+P^2=1$, the total stays one, which is `population_conserved`. Both hold for any real $P$.

For $P<1$ the reflected weights `reflectedPath P n` form a geometric series of ratio $P^2<1$:
$$\sum_{n\ge0}(1-P)^2(P^2)^n=\frac{(1-P)^2}{1-P^2}=\frac{1-P}{1+P}.$$
In `hasSum_reflected`, `hasSum_geometric_of_lt_one` with `mul_left` gives the first equality and `e2` cancels $1-P$. At $P=1$ the geometric series diverges, but every weight carries $(1-P)^2=0$, so the `rcases` treats this case with `hasSum_zero`. Each transmitted weight is $P$ times a reflected one, so `hasSum_transmitted` gives $P(1-P)/(1+P)=\kappa-P$.

`tendsto_populations` turns these sums into limits of partial sums and transfers them through `after_eq`. The limit of $U_N=1-T_N-R_N$ comes from conservation, which also covers $P=1$, where $P^{2N}$ does not decay.

The truncation error is exact for $P\ge0$ (`transmitted_after`):
$$T_N=\kappa-\frac{(1-P)P^{2N+1}}{1+P}.$$
At $N=0$ the right side is $(P+P^2)/(1+P)=P$. From $N$ to $N+1$ the error falls by $(1-P)P^{2N+1}(1-P^2)/(1+P)=(1-P)^2P^{2N+1}$, the weight of the new path.

The bounds follow from
$$\kappa-P=\frac{P(1-P)}{1+P},\qquad 1-\kappa=\frac{1-P}{1+P},\qquad 2P-\kappa=\frac{2P^2}{1+P}.$$
`kappa_bounds` multiplies through by $1+P>0$ and uses the nonnegativity of $P(1-P)$, $1-P$ and $P^2$; the strict version uses their positivity. The main theorem combines `hasSum_transmitted` with `kappa_bounds`.

For $\Gamma\ge0$ put $x=2\pi\Gamma$. Then $0<e^{-x}\le1$ gives $0\le P<1$, and $e^{-x}\ge1-x$ gives $P\le x$, so $\kappa\le2P\le4\pi\Gamma$ (`lz_kappa_le`). At $\Gamma=0$ one has $P=0$, $dP/d\Gamma=2\pi$ and $d\kappa/dP=2/(1+P)^2=2$, so the slope is $4\pi$; `lz_kappa_nonadiabatic_slope` obtains it by the quotient rule `fun_div`. As $\Gamma\to\infty$, $P\to1$ and $\kappa\to2/(1+1)=1$ (`lz_kappa_adiabatic_limit`).

## An instance and the endpoints

For $P=\tfrac12$ the populations $(T,R,U)$ start at $(\tfrac12,0,\tfrac12)$. The backward passage gives $(\tfrac12,\tfrac14,\tfrac14)$ and the forward one $(\tfrac58,\tfrac14,\tfrac18)$; a second round trip gives $(\tfrac{21}{32},\tfrac{5}{16},\tfrac1{32})$. The limit is $\kappa=\tfrac23$, between $\tfrac12$ and $1$, and the error formula at $N=1$ gives $\tfrac12\cdot\tfrac18/\tfrac32=\tfrac1{24}=\tfrac23-\tfrac58$.

At $P=0$ everything hops up, hops down on the way back and is reflected, so $\kappa=0$. For small $P$ the path $n=0$ has weight $(1-P)^2P\approx P$ and nearly doubles the direct transmission. At $P=1$ nothing hops and $\kappa=1$.

## A reusable technique

`ring` does not cancel $1+P$ against its inverse, because it does not use $1+P\neq0$. Several proofs therefore first establish `hi : (1 + P) * (1 + P)⁻¹ = 1` and close an identity with `linear_combination` applied to a multiple of `hi`. The multiplier is found by hand: in the base case of `transmitted_after`, left minus right is $P-P(1+P)(1+P)^{-1}$, which is $-P$ times left minus right of `hi`, hence `linear_combination (-P) * hi`.
